import Mathlib

/-!
# Depletion capacitance of a metal–oxide–semiconductor stack on a p-type substrate

A planar metal–oxide–semiconductor stack on a uniformly doped p-type substrate is treated in the depletion approximation, with bias-independent oxide and interface charges. Charges and capacitances are per unit area. q is the elementary charge, N the density of fully ionised acceptors, es the absolute permittivity of the semiconductor, Cx the oxide capacitance, and V the gate voltage minus the flat-band voltage; all five are positive.

Poisson's equation and the voltage balance give the depletion width

Wv = (es/Cx)·(√(1 + 2·Cx²·V/(q·es·N)) − 1),

which is taken as given here. The electric displacement just inside the semiconductor is q·N times this width. It differs from the gate charge only by fixed charges, so its derivative with respect to V is the small-signal capacitance. Cv denotes the closed expression

Cv = Cx/√(1 + 2·Cx²·V/(q·es·N)).
-/

open Real

namespace DepletionCapacitanceOfAMetalOxide

/-- The oxide capacitance Cx in series with the capacitance es/Wv of the depletion layer equals Cv = Cx/√(1 + 2·Cx²·V/(q·es·N)). -/
theorem series_capacitance_eq_closed_form (q N es Cx V Cv Wv : ℝ) (hq : 0 < q) (hN : 0 < N) (hes : 0 < es) (hCx : 0 < Cx)
    (hV : 0 < V) (hne : 1 / Cx + Wv / es ≠ 0)
    (eCv : Cv = Cx / √(1 + 2 * Cx ^ 2 * V / (q * es * N)))
    (eWv : Wv = es / Cx * (√(1 + 2 * Cx ^ 2 * V / (q * es * N)) - 1)) :
    1 / (1 / Cx + Wv / es) = Cv := by
  subst eWv eCv
  grind

/-- For V > 0, the derivative with respect to V of the surface displacement, q·N times the depletion width, equals Cv = Cx/√(1 + 2·Cx²·V/(q·es·N)). -/
theorem deriv_surface_displacement_eq_closed_form (q N es Cx V Cv : ℝ) (hq : 0 < q) (hN : 0 < N) (hes : 0 < es) (hCx : 0 < Cx) (hV : 0 < V)
    (eCv : Cv = Cx / √(1 + 2 * Cx ^ 2 * V / (q * es * N))) :
    deriv (fun V ↦ q * N * (es / Cx * (√(1 + 2 * Cx ^ 2 * V / (q * es * N)) - 1))) V = Cv := by
  subst eCv
  have hder : HasDerivAt (fun V ↦ q * N * (es / Cx * (√(1 + 2 * Cx ^ 2 * V / (q * es * N)) - 1))) _ V :=
    (((((((hasDerivAt_id' _).const_mul (2 * Cx ^ 2)).div_const (q * es * N)).const_add 1).sqrt (by positivity)).sub_const 1).const_mul (es / Cx)).const_mul (q * N)
  rw [hder.deriv]
  field_simp

end DepletionCapacitanceOfAMetalOxide
